import Mathlib

/-!
# Alignment of a diatomic rotor by a nonresonant laser: weak-field mixing and pulse sweep rate

A rigid homonuclear diatomic molecule with rotational constant B (an energy) and polarizability anisotropy Δα > 0 sits in a nonresonant, linearly polarized field of amplitude E₀. Averaging over optical cycles and dropping an angle-independent term gives H/B = J² − D cos²θ, where θ is the angle between axis and field, and D = Δα E₀²/(4B).

In the first two theorems, Dp is the coupling D, treated as a weak perturbation. The free-rotor states |J,m⟩ = |0,0⟩ and |2,0⟩ are taken to have the cos²θ matrix element 2/(3√5) and the energy gap 6, in units of B.

In the third theorem, Dp is the peak coupling of a Gaussian pulse, D(t) = Dp exp(−4 ln2 t²/w²). Here t is the time measured from the peak, w is the full width at half maximum of the intensity, and log is the natural logarithm.
-/

open Real

namespace AlignmentOfADiatomicRotorBy

/-- The first-order amplitude of |2,0⟩ in the perturbed ground state, written as the coupling Dp times the matrix element 2/(3√5) divided by the gap 6, equals Dp/(9√5). -/
theorem first_order_j2_amplitude (Dp : ℝ) (hDp : 0 < Dp) :
    Dp * (2 / (3 * √5)) / 6 = Dp / (9 * √5) := by
  ring

/-- The rotational kinetic energy of the |2,0⟩ admixture, written as 6 times the square of the amplitude Dp/(9√5), equals 2Dp²/135 in units of B. -/
theorem kinetic_energy_of_j2_admixture (Dp : ℝ) (hDp : 0 < Dp) :
    6 * (Dp / (9 * √5)) ^ 2 = 2 * Dp ^ 2 / 135 := by
  field_simp
  rw [Real.sq_sqrt (by positivity)]
  ring

/-- For the Gaussian pulse at a time t > 0, the squared rate of change of the coupling is (dD/dt)² = (4D(t)/w)² · ln2 · ln(Dp/D(t)), with the ratio Dp/D(t) written as exp(4 ln2 t²/w²). -/
theorem gaussian_pulse_sweep_rate_squared (t Dp w : ℝ) (ht : 0 < t) (hDp : 0 < Dp) (hw : 0 < w) :
    (deriv (fun t ↦ Dp * exp ((-4) * log 2 * t ^ 2 / w ^ 2)) t) ^ 2 = (4 * Dp * exp ((-4) * log 2 * t ^ 2 / w ^ 2) / w) ^ 2 * log 2 * log (exp (4 * log 2 * t ^ 2 / w ^ 2)) := by
  have hder : HasDerivAt (fun t ↦ Dp * exp ((-4) * log 2 * t ^ 2 / w ^ 2)) _ t :=
    ((((hasDerivAt_id' _).fun_pow 2).const_mul ((-4) * log 2)).div_const (w ^ 2)).exp.const_mul Dp
  rw [hder.deriv]
  simp
  ring

end AlignmentOfADiatomicRotorBy
